import Mathlib

/-!
# Steady fluoride layer in HF/trimethylaluminium etching of Al₂O₃

In each cycle on Al₂O₃, an HF pulse of length t₁ grows a fluoride layer of thickness y according to dy/dt = B/(2y). A trimethylaluminium pulse then removes a thickness r, or the whole layer if it is thinner. Thicknesses are counted as oxide consumed. B, t₁ and r are the same in every cycle, and the layer grows only during the HF pulse.

The symbol b stands for the product Bt₁. An HF pulse turns a residual layer x into a peak thickness √(x² + b). For b > r², the steady residual is x* = (b − r²)/(2r) and the steady peak is y* = x* + r = (b + r²)/(2r). The symbol d is the fractional shortfall of r below the crossover value √b, so that r = (1 − d)√b.
-/

open Real

namespace SteadyFluorideLayerInHfTrimethylaluminium

/-- For positive b and r, the expressions x* = (b − r²)/(2r) and y* = (b + r²)/(2r) for the steady residual and peak satisfy the squared growth relation of one HF pulse, x*² + b = y*². -/
theorem steady_residual_sq_add_growth_eq_peak_sq (b r : ℝ) (hb : 0 < b) (hr : 0 < r) :
    ((b - r ^ 2) / (2 * r)) ^ 2 + b = ((b + r ^ 2) / (2 * r)) ^ 2 := by
  field_simp
  ring

/-- For a shortfall d > 0 with d ≠ 1, the expression ((1 − d)² + 1)/(2(1 − d)), which is the steady peak formula divided by √b at r = (1 − d)√b, equals 1 + d²/(2(1 − d)). -/
theorem scaled_steady_peak_in_terms_of_removal_shortfall (d : ℝ) (hd : 0 < d) (hne : 2 * (1 - d) ≠ 0) :
    ((1 - d) ^ 2 + 1) / (2 * (1 - d)) = 1 + d ^ 2 / (2 * (1 - d)) := by
  grind

end SteadyFluorideLayerInHfTrimethylaluminium
